import Mathlib

/-!
# Charge, capacitance and current from traps in a depletion layer

A one-sided junction has a uniformly charged depletion layer, held at a constant potential drop. Deep traps, spread uniformly through the layer, emit electrons and so add positive charge. N0 is the number density of fixed elementary charges while all traps are full, W0 the layer's width in that state, q0 the elementary charge, and m the density of emptied traps. The width is taken as W0·√(N0/(N0 + m)), and the capacitance per unit area as the constant permittivity divided by this width.

For the current transient, u is the emission rate times a fixed sampling time. At fixed trap density and layer width, the sampled current is proportional to u·e^(−u), whose derivative with respect to u is (1 − u)·e^(−u).
-/

open Real

namespace ChargeCapacitanceAndCurrentFromTraps

/-- At constant potential drop, the depletion charge per unit area grows with the density of emptied traps at the initial rate q0·W0/2. -/
theorem deriv_depletion_charge_at_full_traps (W0 N0 q0 : ℝ) (hW0 : 0 < W0) (hN0 : 0 < N0) (hq0 : 0 < q0) (hne : N0 + 0 ≠ 0) :
    deriv (fun m ↦ q0 * (N0 + m) * (W0 * √(N0 / (N0 + m)))) 0 = q0 * W0 / 2 := by
  have hder : HasDerivAt (fun m ↦ q0 * (N0 + m) * (W0 * √(N0 / (N0 + m)))) _ 0 :=
    (((hasDerivAt_id' _).const_add N0).const_mul q0).fun_mul ((((hasDerivAt_const _ N0).fun_div ((hasDerivAt_id' _).const_add N0) (by positivity)).sqrt (by positivity)).const_mul W0)
  rw [hder.deriv]
  grind

/-- The derivative of the capacitance with respect to the density of emptied traps, taken at m = 0 and divided by the initial capacitance, is 1/(2·N0). -/
theorem relative_deriv_capacitance_at_full_traps (W0 N0 : ℝ) (hW0 : 0 < W0) (hN0 : 0 < N0) (hne : W0 * √(N0 / (N0 + 0)) ≠ 0)
    (hne1 : N0 + 0 ≠ 0) :
    deriv (fun m ↦ 1 / (W0 * √(N0 / (N0 + m)))) 0 * W0 = 1 / (2 * N0) := by
  have hder : HasDerivAt (fun m ↦ 1 / (W0 * √(N0 / (N0 + m)))) _ 0 :=
    (hasDerivAt_const _ 1).fun_div ((((hasDerivAt_const _ N0).fun_div ((hasDerivAt_id' _).const_add N0) (by positivity)).sqrt (by positivity)).const_mul W0) (by positivity)
  rw [hder.deriv]
  grind

/-- For positive u, the function (1 − u)·e^(−u), which is the slope of the scaled sampled current, has the derivative (u − 2)·e^(−u) with respect to u. -/
theorem deriv_sampled_current_slope (u : ℝ) (hu : 0 < u) :
    deriv (fun u ↦ (1 - u) * exp (-u)) u = (u - 2) * exp (-u) := by
  have hder : HasDerivAt (fun u ↦ (1 - u) * exp (-u)) _ u :=
    ((hasDerivAt_id' _).const_sub 1).fun_mul (hasDerivAt_id' _).fun_neg.exp
  rw [hder.deriv]
  ring

end ChargeCapacitanceAndCurrentFromTraps
